import Mathlib

/-!
# Resistance rise of a copper line with a liner-shunted void

A void removes the Cu core of a Ta-lined line over a length Lv, so the liner alone carries the steady current I there. Core and liner are ohmic, with resistances per length rm and rl, one potential each per cross-section, and interface conductance per length g. The transfer length is lam = λ = 1/√(g(rl+rm)). An intact section of length a runs from the void's downstream face to a terminal where both potentials are equal; x is the distance from that face.

The parallel resistance per length is rp = rl·rm/(rl+rm), and rΔ = rl²/(rl+rm). Two results of this model are taken as given: the core current Im = I·rl/(rl+rm)·[1 − cosh((a−x)/lam)/cosh(a/lam)] and, for intact sections much longer than λ, the resistance rise ΔR = rΔ·(Lv+2λ).
-/

open Real

namespace ResistanceRiseOfACopperLine

/-- The liner's resistance per length rl exceeds the parallel value rp by rΔ = rl²/(rl+rm). -/
theorem liner_excess_over_parallel_resistance (rm rl : ℝ) (hrm : 0 < rm) (hrl : 0 < rl) :
    rl - rl * rm / (rl + rm) = rl ^ 2 / (rl + rm) := by
  field_simp
  ring

/-- With the given core current Im, the electric field in the liner per unit total current, rl·(1 − Im/I), equals rp + rΔ·cosh((a−x)/lam)/cosh(a/lam). -/
theorem liner_field_per_unit_current (x a rm rl lam : ℝ) (hx : 0 < x) (ha : 0 < a) (hrm : 0 < rm) (hrl : 0 < rl)
    (hlam : 0 < lam) :
    rl * (1 - rl / (rl + rm) * (1 - cosh ((a - x) / lam) / cosh (a / lam))) = rl * rm / (rl + rm) + rl ^ 2 / (rl + rm) * cosh ((a - x) / lam) / cosh (a / lam) := by
  field_simp
  ring

/-- With λ = 1/√(g(rl+rm)), g times the derivative of ln(Lv+2λ) = ln(ΔR/rΔ) with respect to g equals −λ/(Lv+2λ). -/
theorem log_sensitivity_to_interface_conductance (rm rl g Lv : ℝ) (hrm : 0 < rm) (hrl : 0 < rl) (hg : 0 < g) (hLv : 0 < Lv) :
    g * deriv (fun g ↦ log (Lv + 2 / √(g * (rl + rm)))) g = (-(1 / √(g * (rl + rm)))) / (Lv + 2 / √(g * (rl + rm))) := by
  have hder : HasDerivAt (fun g ↦ log (Lv + 2 / √(g * (rl + rm)))) _ g :=
    (((hasDerivAt_const _ 2).fun_div (((hasDerivAt_id' _).mul_const (rl + rm)).sqrt (by positivity)) (by positivity)).const_add Lv).log (by positivity)
  rw [hder.deriv]
  field_simp
  rw [Real.sq_sqrt (by positivity)]
  ring

/-- The derivative of the resistance rise ΔR with respect to rm, at rm = 0, is −(Lv + 3/√(g·rl)). -/
theorem rise_slope_at_zero_core_resistance (rl g Lv : ℝ) (hrl : 0 < rl) (hg : 0 < g) (hLv : 0 < Lv) (hne : rl + 0 ≠ 0)
    (hne1 : √(g * (rl + 0)) ≠ 0) :
    deriv (fun rm ↦ rl ^ 2 / (rl + rm) * (Lv + 2 / √(g * (rl + rm)))) 0 = -(Lv + 3 / √(g * rl)) := by
  have hder : HasDerivAt (fun rm ↦ rl ^ 2 / (rl + rm) * (Lv + 2 / √(g * (rl + rm)))) _ 0 :=
    ((hasDerivAt_const _ (rl ^ 2)).fun_div ((hasDerivAt_id' _).const_add rl) (by positivity)).fun_mul (((hasDerivAt_const _ 2).fun_div ((((hasDerivAt_id' _).const_add rl).const_mul g).sqrt (by positivity)) (by positivity)).const_add Lv)
  rw [hder.deriv]
  grind

/-- The factor (Lv+2λ)/(rl+rm) that multiplies rl² in ΔR has derivative −(Lv + 3/√(g·rm))/rm² with respect to rl at rl = 0, with the dependence of λ on rl included. -/
theorem scaled_rise_slope_at_zero_liner_resistance (rm g Lv : ℝ) (hrm : 0 < rm) (hg : 0 < g) (hLv : 0 < Lv) (hne : 0 + rm ≠ 0)
    (hne1 : √(g * (0 + rm)) ≠ 0) :
    deriv (fun rl ↦ (Lv + 2 / √(g * (rl + rm))) / (rl + rm)) 0 = (-(Lv + 3 / √(g * rm))) / rm ^ 2 := by
  have hder : HasDerivAt (fun rl ↦ (Lv + 2 / √(g * (rl + rm))) / (rl + rm)) _ 0 :=
    (((hasDerivAt_const _ 2).fun_div ((((hasDerivAt_id' _).add_const rm).const_mul g).sqrt (by positivity)) (by positivity)).const_add Lv).fun_div ((hasDerivAt_id' _).add_const rm) (by positivity)
  rw [hder.deriv]
  grind

/-- The ratio of the excess resistance per length rΔ to the parallel resistance per length rp equals the liner-to-core ratio rl/rm. -/
theorem excess_to_parallel_resistance_ratio (rm rl : ℝ) (hrm : 0 < rm) (hrl : 0 < rl) :
    rl ^ 2 / (rl + rm) / (rl * rm / (rl + rm)) = rl / rm := by
  field_simp

end ResistanceRiseOfACopperLine
